import Mathlib

/-!
# Gas uptake in a dry packed bed: the Bohart–Adams solution

A dilute gas passes in plug flow through a fresh, uniformly packed bed and is taken up irreversibly at the rate kk·c·(1 − q/qq) per bed volume, with c the concentration per gas volume and q the loading per bed volume. Here kk is the uptake coefficient, qq the capacity per bed volume, uu the superficial velocity, ee the void fraction, cin the constant inlet concentration, z the depth and t the time since feeding began. The scaled depth is x = kk·z/uu; w and wt are the scaled time since the front's arrival, kk·cin·(t − ee·z/uu)/qq. In the Bohart–Adams solution, cfull and qfull are c and q, Cs = c/cin and Ths = q/qq. In the last theorem, cin is the gas concentration outside a grain's film, kfs the film coefficient and kss the fresh grain's uptake coefficient per outer area.
-/

open Real

namespace GasUptakeInADryPacked

/-- The number of transfer units over a depth z is the same whether it is formed from the coefficient per gas volume kk/ee and the interstitial velocity uu/ee, or from kk and the superficial velocity uu. -/
theorem transfer_units_same_on_gas_and_bed_volume_basis (z kk uu ee : ℝ) (hz : 0 < z) (hkk : 0 < kk) (huu : 0 < uu) (hee : 0 < ee) :
    kk / ee * z / (uu / ee) = kk * z / uu := by
  field_simp

/-- At fixed scaled time w, the derivative of the scaled Bohart–Adams concentration Cs with respect to the scaled depth x equals −Cs·(1 − Ths). -/
theorem bohart_adams_concentration_satisfies_depth_equation (x w Cs Ths : ℝ) (hx : 0 < x) (hw : 0 < w) (hne : exp w + exp x - 1 ≠ 0)
    (eCs : Cs = exp w / (exp w + exp x - 1)) (eThs : Ths = (exp w - 1) / (exp w + exp x - 1)) :
    deriv (fun x ↦ exp w / (exp w + exp x - 1)) x = (-Cs) * (1 - Ths) := by
  subst eThs eCs
  have hder : HasDerivAt (fun x ↦ exp w / (exp w + exp x - 1)) _ x :=
    (hasDerivAt_const _ (exp w)).fun_div (((hasDerivAt_id' _).exp.const_add (exp w)).sub_const 1) hne
  rw [hder.deriv]
  field_simp
  ring

/-- At fixed scaled depth x, the derivative of the fractional Bohart–Adams loading Ths with respect to the scaled time w equals Cs·(1 − Ths). -/
theorem bohart_adams_loading_satisfies_scaled_uptake_equation (x w Cs Ths : ℝ) (hx : 0 < x) (hw : 0 < w) (hne : exp w + exp x - 1 ≠ 0)
    (eCs : Cs = exp w / (exp w + exp x - 1)) (eThs : Ths = (exp w - 1) / (exp w + exp x - 1)) :
    deriv (fun w ↦ (exp w - 1) / (exp w + exp x - 1)) w = Cs * (1 - Ths) := by
  subst eThs eCs
  have hder : HasDerivAt (fun w ↦ (exp w - 1) / (exp w + exp x - 1)) _ w :=
    ((hasDerivAt_id' _).exp.sub_const 1).fun_div (((hasDerivAt_id' _).exp.add_const (exp x)).sub_const 1) hne
  rw [hder.deriv]
  field_simp

/-- At the inlet, x = 0, the scaled Bohart–Adams concentration equals 1 for every positive scaled time. -/
theorem bohart_adams_concentration_is_one_at_inlet (w : ℝ) (hw : 0 < w) (hne : exp w + exp 0 - 1 ≠ 0) :
    exp w / (exp w + exp 0 - 1) = 1 := by
  norm_num

/-- When the front arrives, w = 0, the fractional Bohart–Adams loading is zero at every positive scaled depth. -/
theorem bohart_adams_loading_is_zero_at_front_arrival (x : ℝ) (hx : 0 < x) (hne : exp 0 + exp x - 1 ≠ 0) :
    (exp 0 - 1) / (exp 0 + exp x - 1) = 0 := by
  norm_num

/-- At fixed depth z, the derivative of the Bohart–Adams expression for the loading qfull with respect to the time t equals the uptake rate kk·cfull·(1 − qfull/qq). -/
theorem bohart_adams_loading_satisfies_dimensional_uptake_equation (z t kk uu ee qq cin wt cfull qfull : ℝ) (hz : 0 < z) (ht : 0 < t) (hkk : 0 < kk)
    (huu : 0 < uu) (hee : 0 < ee) (hqq : 0 < qq) (hcin : 0 < cin)
    (hne : exp wt + exp (kk * z / uu) - 1 ≠ 0)
    (hne1 : exp (kk * cin * (t - ee * z / uu) / qq) + exp (kk * z / uu) - 1 ≠ 0)
    (ewt : wt = kk * cin * (t - ee * z / uu) / qq)
    (ecfull : cfull = cin * exp wt / (exp wt + exp (kk * z / uu) - 1))
    (eqfull : qfull = qq * (exp wt - 1) / (exp wt + exp (kk * z / uu) - 1)) :
    deriv (fun t ↦ qq * (exp (kk * cin * (t - ee * z / uu) / qq) - 1) / (exp (kk * cin * (t - ee * z / uu) / qq) + exp (kk * z / uu) - 1)) t = kk * cfull * (1 - qfull / qq) := by
  subst eqfull ecfull ewt
  have hder : HasDerivAt (fun t ↦ qq * (exp (kk * cin * (t - ee * z / uu) / qq) - 1) / (exp (kk * cin * (t - ee * z / uu) / qq) + exp (kk * z / uu) - 1)) _ t :=
    ((((((hasDerivAt_id' _).sub_const (ee * z / uu)).const_mul (kk * cin)).div_const qq).exp.sub_const 1).const_mul qq).fun_div ((((((hasDerivAt_id' _).sub_const (ee * z / uu)).const_mul (kk * cin)).div_const qq).exp.add_const (exp (kk * z / uu))).sub_const 1) hne1
  rw [hder.deriv]
  grind

/-- With the surface concentration kfs·cin/(kfs + kss), the flux through the gas film equals the flux taken up by a fresh grain, which is kss times that surface concentration. -/
theorem film_flux_equals_grain_uptake_flux (cin kfs kss : ℝ) (hcin : 0 < cin) (hkfs : 0 < kfs) (hkss : 0 < kss) :
    kfs * (cin - kfs * cin / (kfs + kss)) = kss * kfs * cin / (kfs + kss) := by
  field_simp
  ring

end GasUptakeInADryPacked
